import Mathlib

/-!
# Polishing damaged SiC with a finite oxide wiping time

A ground 4H-SiC wafer is polished by oxidising thin layers and wiping them off. At removed depth z the oxidation rate is k(1 + β·exp(−z/δ)), with k constant and δ the decay length of the damage. The wiping rate Rₘ is constant, and the times of the two steps add. With R₀ the removal rate far below the damage (1/R₀ = 1/Rₘ + 1/k) and s = R₀/Rₘ, the removal law is dz/dt = R₀(1 + β·exp(−z/δ))/(1 + sβ·exp(−z/δ)). Instant wiping corresponds to s = 0.

In the theorems, u = z/δ is the scaled depth, and x = exp(−z/δ). The symbol q is β, the enhancement of oxidation at the original surface; w is s, the share of the late cycle time spent wiping; v is B, the enhancement of removal, defined by the initial removal rate R₀(1 + B).
-/

open Real

namespace PolishingDamagedSicWithAFinite

/-- For positive u and q, the derivative with respect to u of ln((exp(u) + q)/(1 + q)), the instant-wiping polishing time in units of δ/R₀, is 1/(1 + q·exp(−u)), the reciprocal of the instant-wiping removal rate in units of R₀. -/
theorem instant_wiping_time_derivative_eq_inverse_rate (u q : ℝ) (hu : 0 < u) (hq : 0 < q) :
    deriv (fun u ↦ log ((exp u + q) / (1 + q))) u = 1 / (1 + q * exp (-u)) := by
  have hder : HasDerivAt (fun u ↦ log ((exp u + q) / (1 + q))) _ u :=
    (((hasDerivAt_id' _).exp.add_const q).div_const (1 + q)).log (by positivity)
  rw [hder.deriv]
  simp only [Real.exp_add, Real.exp_sub, Real.exp_neg]
  field_simp

/-- For positive w and v and nonzero denominators, the oxidation enhancement β = v/(1 − w(1 + v)) makes the initial removal rate in units of R₀, (1 + β)/(1 + wβ), equal to 1 + v. -/
theorem converted_oxidation_enhancement_gives_initial_removal_rate (w v : ℝ) (hw : 0 < w) (hv : 0 < v) (hne : 1 + w * v / (1 - w * (1 + v)) ≠ 0)
    (hne1 : 1 - w * (1 + v) ≠ 0) :
    (1 + v / (1 - w * (1 + v))) / (1 + w * v / (1 - w * (1 + v))) = 1 + v := by
  grind

/-- For positive w, q and x, the relative excess of the removal rate over R₀, (1 + qx)/(1 + wqx) − 1, equals Bx(1 + wq)/(1 + wqx), where B = (1 + q)/(1 + wq) − 1 is the initial enhancement of removal. -/
theorem relative_excess_rate_in_terms_of_removal_enhancement (w q x : ℝ) (hw : 0 < w) (hq : 0 < q) (hx : 0 < x) :
    (1 + q * x) / (1 + w * q * x) - 1 = ((1 + q) / (1 + w * q) - 1) * x * (1 + w * q) / (1 + w * q * x) := by
  field_simp
  ring

end PolishingDamagedSicWithAFinite
